import Mathlib

/-!
# Shockley–Read–Hall lifetime as a function of injection

A uniform, non-degenerate semiconductor recombines in steady state through one level of density Nts. A fraction fs of its centres holds an electron. The electron and hole densities are nn and pp, the capture coefficients cns and cps. Detailed balance gives the emission coefficients cns·n1s and cps·p1s, where n1s and p1s are the equilibrium electron and hole densities for a Fermi energy at the effective level energy.

For the lifetime, injection raises both equilibrium densities, na (electrons) and pa (holes), by the same excess d. Here p1e = na·pa/n1s is the value of p1s, tps = 1/(cps·Nts) and tns = 1/(cns·Nts) are the hole and electron capture times, rates is the net recombination rate per volume, taus the lifetime, tauLs its low-injection value, and ws = (na + pa)/(na + pa + d) a weight.
-/

open Real

namespace ShockleyReadHallLifetimeAsA

/-- At the stated occupancy of the level, the net capture rate of electrons per centre equals that of holes. -/
theorem steady_occupancy_balances_electron_and_hole_capture (nn pp n1s p1s cns cps fs : ℝ) (hnn : 0 < nn) (hpp : 0 < pp) (hn1s : 0 < n1s)
    (hp1s : 0 < p1s) (hcns : 0 < cns) (hcps : 0 < cps)
    (efs : fs = (cns * nn + cps * p1s) / (cns * (nn + n1s) + cps * (pp + p1s))) :
    cns * (nn * (1 - fs) - n1s * fs) = cps * (pp * fs - p1s * (1 - fs)) := by
  subst efs
  field_simp
  ring

/-- At the occupancy that balances electron and hole capture, the net electron capture rate per volume equals the Shockley–Read–Hall expression, with the capture times written out through the capture coefficients and the level density. -/
theorem net_electron_capture_rate_eq_srh_rate (nn pp n1s p1s cns cps Nts fs : ℝ) (hnn : 0 < nn) (hpp : 0 < pp) (hn1s : 0 < n1s)
    (hp1s : 0 < p1s) (hcns : 0 < cns) (hcps : 0 < cps) (hNts : 0 < Nts)
    (efs : fs = (cns * nn + cps * p1s) / (cns * (nn + n1s) + cps * (pp + p1s))) :
    cns * Nts * (nn * (1 - fs) - n1s * fs) = (nn * pp - n1s * p1s) / ((nn + n1s) / (cps * Nts) + (pp + p1s) / (cns * Nts)) := by
  subst efs
  field_simp
  ring

/-- For equal excess densities of electrons and holes, the excess density divided by the Shockley–Read–Hall rate equals the closed formula for the lifetime taus. -/
theorem excess_density_div_srh_rate_eq_lifetime (n1s na pa d tps tns p1e rates taus : ℝ) (hn1s : 0 < n1s) (hna : 0 < na) (hpa : 0 < pa)
    (hd : 0 < d) (htps : 0 < tps) (htns : 0 < tns) (hne : rates ≠ 0)
    (ep1e : p1e = na * pa / n1s)
    (erates : rates = ((na + d) * (pa + d) - na * pa) / (tps * (na + d + n1s) + tns * (pa + d + p1e)))
    (etaus : taus = (tps * (na + n1s + d) + tns * (pa + p1e + d)) / (na + pa + d)) :
    d / rates = taus := by
  subst etaus erates ep1e
  grind

/-- The derivative of the lifetime with respect to the excess density is tps·(pa − n1s) + tns·(na − p1e), divided by the square of na + pa + d. -/
theorem deriv_lifetime_wrt_excess_density (n1s na pa d tps tns p1e : ℝ) (hn1s : 0 < n1s) (hna : 0 < na) (hpa : 0 < pa) (hd : 0 < d)
    (htps : 0 < tps) (htns : 0 < tns) (ep1e : p1e = na * pa / n1s) :
    deriv (fun d ↦ (tps * (na + n1s + d) + tns * (pa + na * pa / n1s + d)) / (na + pa + d)) d = (tps * (pa - n1s) + tns * (na - p1e)) / (na + pa + d) ^ 2 := by
  subst ep1e
  have hder : HasDerivAt (fun d ↦ (tps * (na + n1s + d) + tns * (pa + na * pa / n1s + d)) / (na + pa + d)) _ d :=
    ((((hasDerivAt_id' _).const_add (na + n1s)).const_mul tps).fun_add (((hasDerivAt_id' _).const_add (pa + na * pa / n1s)).const_mul tns)).fun_div ((hasDerivAt_id' _).const_add (na + pa)) (by positivity)
  rw [hder.deriv]
  ring

/-- The lifetime is the weighted mean of the low-injection lifetime, with weight ws, and the sum of the two capture times, with weight 1 − ws. -/
theorem lifetime_eq_weighted_mean (n1s na pa d tps tns p1e tauLs taus ws : ℝ) (hn1s : 0 < n1s) (hna : 0 < na)
    (hpa : 0 < pa) (hd : 0 < d) (htps : 0 < tps) (htns : 0 < tns)
    (ep1e : p1e = na * pa / n1s)
    (etauLs : tauLs = (tps * (na + n1s) + tns * (pa + p1e)) / (na + pa))
    (etaus : taus = (tps * (na + n1s + d) + tns * (pa + p1e + d)) / (na + pa + d))
    (ews : ws = (na + pa) / (na + pa + d)) :
    taus = ws * tauLs + (1 - ws) * (tps + tns) := by
  subst ews etaus etauLs ep1e
  field_simp
  ring

/-- The ratio of the low-injection lifetime to the hole capture time equals one plus two correction terms, each with the equilibrium carrier density na + pa as its denominator. -/
theorem low_injection_lifetime_div_hole_capture_time (n1s na pa tps tns p1e tauLs : ℝ) (hn1s : 0 < n1s) (hna : 0 < na) (hpa : 0 < pa)
    (htps : 0 < tps) (htns : 0 < tns) (ep1e : p1e = na * pa / n1s)
    (etauLs : tauLs = (tps * (na + n1s) + tns * (pa + p1e)) / (na + pa)) :
    tauLs / tps = 1 + (n1s - pa) / (na + pa) + tns / tps * (pa + p1e) / (na + pa) := by
  subst etauLs ep1e
  field_simp
  ring

end ShockleyReadHallLifetimeAsA
